import Mathlib

/-!
# Absorbing-sphere model of mutual neutralisation: a special value of the rate coefficient and the effective temperature

Two ions of charges +e and −e move classically under their Coulomb attraction alone and neutralise as soon as their separation falls to a fixed radius Rs. Pairs arrive steadily from infinite separation, where the ions are uniform, uncorrelated and Maxwellian without drift at temperature T. The model's rate coefficient, taken as given here, is

K = π Rs² √(8 k_B T/(π m)) (1 + Us/(k_B T)),

where m is the reduced mass, k_B is Boltzmann's constant and Us = e²/(4π ε₀ Rs) is the depth of the potential at separation Rs, with ε₀ the vacuum permittivity.

The positive and negative ions have masses ma and mb, so the reduced mass is ma·mb/(ma + mb). If they have separate temperatures ta and tb, respectively, T is replaced by the effective temperature (mb·ta + ma·tb)/(ma + mb). All variables in the theorems are positive.
-/

open Real

namespace AbsorbingSphereModelOfMutualNeutralisation

/-- When the thermal energy k_B T equals the potential depth Us, the expression for the rate coefficient K takes the value 2π Rs² √(8 Us/(π m)). -/
theorem rate_coefficient_at_thermal_energy_equal_to_potential_depth (m Rs Us : ℝ) (hm : 0 < m) (hRs : 0 < Rs) (hUs : 0 < Us) :
    π * Rs ^ 2 * √(8 * Us / (π * m)) * (1 + Us / Us) = 2 * π * Rs ^ 2 * √(8 * Us / (π * m)) := by
  field_simp
  ring

/-- The effective temperature (mb·ta + ma·tb)/(ma + mb) divided by the reduced mass equals ta/ma + tb/mb, the sum of the temperature-to-mass ratios of the two ion species. -/
theorem effective_temperature_div_reduced_mass_eq_sum (ma mb ta tb : ℝ) (hma : 0 < ma) (hmb : 0 < mb) (hta : 0 < ta) (htb : 0 < tb) :
    (mb * ta + ma * tb) / (ma + mb) / (ma * mb / (ma + mb)) = ta / ma + tb / mb := by
  field_simp

end AbsorbingSphereModelOfMutualNeutralisation
